import Mathlib

/-!
# Discrete slope terms in one-dimensional Kardar–Parisi–Zhang growth

In one-dimensional Kardar–Parisi–Zhang growth, a surface rises at a rate that contains the term (lam/2)·(∂h/∂x)², where h is the height and x the position. Here the surface is discretised into sites of spacing a. The heights at successive sites are h1, h2, h3 and, on a ring of four sites, h4; all are taken as positive. The height differences between neighbours are u1 = h2 − h1, u2 = h3 − h2, u3 = h4 − h3 and, closing the ring, u4 = h1 − h4. The quantity g2 = (u1² + u1·u2 + u2²)/3 is a discrete form of the squared slope at site 2, multiplied by a². It enters the growth rate of h2 as lam·g2/(2a²). A tilt ep is a uniform slope added to the surface, which raises each height difference by a·ep. The quantities a, lam and ep are positive.
-/

open Real

namespace DiscreteSlopeTermsInOneDimensional

/-- On a ring of four sites, the square of the mean of the two height differences meeting at a site, multiplied by the second minus the first and summed over the sites, equals −1/12 times the sum of the cubes of these changes in height difference. -/
theorem squared_central_difference_sum_on_four_site_ring (h1 h2 h3 h4 u1 u2 u3 u4 : ℝ) (hh1 : 0 < h1) (hh2 : 0 < h2) (hh3 : 0 < h3) (hh4 : 0 < h4)
    (eu1 : u1 = h2 - h1) (eu2 : u2 = h3 - h2) (eu3 : u3 = h4 - h3) (eu4 : u4 = h1 - h4) :
    (u1 - u4) * (u1 + u4) ^ 2 / 4 + (u2 - u1) * (u2 + u1) ^ 2 / 4 + (u3 - u2) * (u3 + u2) ^ 2 / 4 + (u4 - u3) * (u4 + u3) ^ 2 / 4 = (-((u1 - u4) ^ 3 + (u2 - u1) ^ 3 + (u3 - u2) ^ 3 + (u4 - u3) ^ 3)) / 12 := by
  subst eu4 eu3 eu2 eu1
  ring

/-- Tilting the surface by ep changes the nonlinear term in the growth rate of h2 by lam·ep times the central difference quotient (h3 − h1)/(2a), plus the constant lam·ep²/2. -/
theorem nonlinear_growth_term_change_under_tilt (h1 h2 h3 a lam ep u1 u2 g2 : ℝ) (hh1 : 0 < h1) (hh2 : 0 < h2) (hh3 : 0 < h3)
    (ha : 0 < a) (hlam : 0 < lam) (hep : 0 < ep) (eu1 : u1 = h2 - h1) (eu2 : u2 = h3 - h2)
    (eg2 : g2 = (u1 ^ 2 + u1 * u2 + u2 ^ 2) / 3) :
    lam / (2 * a ^ 2) * (((h2 - (h1 - a * ep)) ^ 2 + (h2 - (h1 - a * ep)) * (h3 + a * ep - h2) + (h3 + a * ep - h2) ^ 2) / 3 - g2) = lam * ep * (h3 - h1) / (2 * a) + lam * ep ^ 2 / 2 := by
  subst eg2 eu2 eu1
  field_simp
  ring

end DiscreteSlopeTermsInOneDimensional
